import Mathlib

/-!
# Committee uncertainty: spread of the members and phase populations at a tetragonal–cubic transition

A committee of mm interatomic potentials, independent Gaussian draws, estimates model error; r is its mean prediction's squared error against an independent Gaussian reference, divided by its sample variance. For four members, z1, …, z4 are standardized predictions with mean zb.

A three-configuration example has two cubic configurations with Boltzmann weights w1, w2 and a tetragonal one with weight 1. Zs is the partition sum, Pcub the cubic population; u1, u2, u3 are a member's energy deviations from the mean potential, with thermal average umean.

In a closed-form model, the cell's latent heat Lc is temperature-independent, and a member raises the cubic phase relative to the tetragonal by a constant energy Dc; Pfull is that member's cubic population. Here th = k_B·T, bb = 1/(k_B·T) and Tc = k_B·T₀, with T the temperature and T₀ the mean potential's transition temperature.
-/

open Real

namespace CommitteeUncertaintySpreadOfTheMembers

/-- For four members, the sum of squared deviations from the mean equals the sum of the squares minus four times the squared mean. -/
theorem sum_sq_deviations_eq_sum_sq_sub_four_mean_sq (z1 z2 z3 z4 zb : ℝ) (ezb : zb = (z1 + z2 + z3 + z4) / 4) :
    (z1 - zb) ^ 2 + (z2 - zb) ^ 2 + (z3 - zb) ^ 2 + (z4 - zb) ^ 2 = z1 ^ 2 + z2 ^ 2 + z3 ^ 2 + z4 ^ 2 - 4 * zb ^ 2 := by
  subst ezb
  ring

/-- For four members, the sum of squared deviations from the mean equals the sum of the squares of the three combinations (z1 − z2)/√2, (z1 + z2 − 2·z3)/√6 and (z1 + z2 + z3 − 3·z4)/√12. -/
theorem sum_sq_deviations_of_four_eq_three_squares (z1 z2 z3 z4 zb : ℝ) (ezb : zb = (z1 + z2 + z3 + z4) / 4) :
    (z1 - zb) ^ 2 + (z2 - zb) ^ 2 + (z3 - zb) ^ 2 + (z4 - zb) ^ 2 = (z1 - z2) ^ 2 / 2 + (z1 + z2 - 2 * z3) ^ 2 / 6 + (z1 + z2 + z3 - 3 * z4) ^ 2 / 12 := by
  subst ezb
  ring

/-- For positive mm ≠ 5, the expression 3(mm − 3)/(mm − 5) − 1, which stands for Var[r]/E[r]² when there are at least six members, equals 2(mm − 2)/(mm − 5). -/
theorem relative_variance_expression_simplifies (mm : ℝ) (hmm : 0 < mm) (hne : mm - 5 ≠ 0) :
    3 * (mm - 3) / (mm - 5) - 1 = 2 * (mm - 2) / (mm - 5) := by
  field_simp
  ring

/-- In the three-configuration example, the thermal covariance of the cubic-phase indicator (1 if cubic, 0 if tetragonal) with the member's energy deviation equals Pcub(1 − Pcub) times the difference between the deviation's average in the cubic phase and its tetragonal value. -/
theorem phase_indicator_covariance_three_configurations (w1 w2 u1 u2 u3 Zs Pcub umean : ℝ) (hw1 : 0 < w1) (hw2 : 0 < w2) (eZs : Zs = w1 + w2 + 1)
    (ePcub : Pcub = (w1 + w2) / Zs) (eumean : umean = (w1 * u1 + w2 * u2 + u3) / Zs) :
    (w1 * u1 + w2 * u2) / Zs - Pcub * umean = Pcub * (1 - Pcub) * ((w1 * u1 + w2 * u2) / (w1 + w2) - u3) := by
  subst eumean ePcub eZs
  field_simp
  ring

/-- For the cubic-minus-tetragonal Gibbs energy difference ΔG = Lc(1 − T/T₀), the derivative of bb·ΔG with respect to the inverse thermal energy bb equals the latent heat Lc. -/
theorem linear_gibbs_difference_satisfies_gibbs_helmholtz (bb Lc Tc : ℝ) (hbb : 0 < bb) (hLc : 0 < Lc) (hTc : 0 < Tc) :
    deriv (fun bb ↦ bb * Lc * (1 - 1 / (bb * Tc))) bb = Lc := by
  have hder : HasDerivAt (fun bb ↦ bb * Lc * (1 - 1 / (bb * Tc))) _ bb :=
    ((hasDerivAt_id' _).mul_const Lc).fun_mul (((hasDerivAt_const _ 1).fun_div ((hasDerivAt_id' _).mul_const Tc) (by positivity)).const_sub 1)
  rw [hder.deriv]
  field_simp
  ring

/-- At fixed temperature, the derivative of the closed-form cubic population Pfull = 1/(1 + exp[(Lc(1 − th/Tc) + Dc)/th]) with respect to the energy offset Dc is −Pfull(1 − Pfull)/th. -/
theorem cubic_population_deriv_energy_offset (th Lc Tc Dc Pfull : ℝ) (hth : 0 < th) (hLc : 0 < Lc) (hTc : 0 < Tc)
    (ePfull : Pfull = 1 / (1 + exp ((Lc * (1 - th / Tc) + Dc) / th))) :
    deriv (fun Dc ↦ 1 / (1 + exp ((Lc * (1 - th / Tc) + Dc) / th))) Dc = (-Pfull) * (1 - Pfull) / th := by
  subst ePfull
  have hder : HasDerivAt (fun Dc ↦ 1 / (1 + exp ((Lc * (1 - th / Tc) + Dc) / th))) _ Dc :=
    (hasDerivAt_const _ 1).fun_div ((((hasDerivAt_id' _).const_add (Lc * (1 - th / Tc))).div_const th).exp.const_add 1) (by positivity)
  rw [hder.deriv]
  field_simp
  ring

/-- At fixed energy offset Dc, the derivative of the closed-form cubic population Pfull with respect to the thermal energy th is Pfull(1 − Pfull)(Lc + Dc)/th². -/
theorem cubic_population_deriv_thermal_energy (th Lc Tc Dc Pfull : ℝ) (hth : 0 < th) (hLc : 0 < Lc) (hTc : 0 < Tc)
    (ePfull : Pfull = 1 / (1 + exp ((Lc * (1 - th / Tc) + Dc) / th))) :
    deriv (fun th ↦ 1 / (1 + exp ((Lc * (1 - th / Tc) + Dc) / th))) th = Pfull * (1 - Pfull) * (Lc + Dc) / th ^ 2 := by
  subst ePfull
  have hder : HasDerivAt (fun th ↦ 1 / (1 + exp ((Lc * (1 - th / Tc) + Dc) / th))) _ th :=
    (hasDerivAt_const _ 1).fun_div (((((((hasDerivAt_id' _).div_const Tc).const_sub 1).const_mul Lc).add_const Dc).fun_div (hasDerivAt_id' _) (by positivity)).exp.const_add 1) (by positivity)
  rw [hder.deriv]
  field_simp
  ring

end CommitteeUncertaintySpreadOfTheMembers
